import Mathlib

/-!
# Intrinsic quality factor of a ring resonator from linewidth and dip depth

A single-mode ring resonator without backscattering is coupled to one bus waveguide by a lossless point coupler. Propagation loss multiplies the amplitude by exp(−x) per round trip; the coupler passes it straight on with factor exp(−y). In units of ω₀τ/2, with resonance angular frequency ω₀ and round-trip time τ, the intrinsic and coupling quality factors are Q_i = 1/x and Q_c = 1/y. The signed amplitude transmission on resonance is s, so the minimum power transmission is s². For a narrow line (x, y ≪ 1), s = (x−y)/(x+y), and the loaded quality factor is Q_L = 1/(x+y) in the same units. The variable ep is one quarter of the transmission dip's full width at half depth, measured in round-trip phase. Without the narrow-line approximation, x = arsinh(sin ep) + arsinh(s·sin ep). These relations are taken as given.
-/

open Real

namespace IntrinsicQualityFactorOfARing

/-- With the narrow-line value s = (x−y)/(x+y) and positive x and y, the fraction 1 − s² of the power removed from the bus on resonance equals 4xy/(x+y)². -/
theorem fraction_of_power_removed_on_resonance (x y : ℝ) (hx : 0 < x) (hy : 0 < y) :
    1 - ((x - y) / (x + y)) ^ 2 = 4 * x * y / (x + y) ^ 2 := by
  field_simp
  ring

/-- With the narrow-line values Q_L = 1/(x+y) and s = (x−y)/(x+y), for positive x and y and 1 + s ≠ 0, the ratio 2Q_L/(1+s) equals the intrinsic quality factor 1/x. -/
theorem intrinsic_q_from_loaded_q_and_resonant_amplitude (x y : ℝ) (hx : 0 < x) (hy : 0 < y) (hne : 1 + (x - y) / (x + y) ≠ 0) :
    2 * (1 / (x + y)) / (1 + (x - y) / (x + y)) = 1 / x := by
  grind

/-- With the narrow-line values Q_L = 1/(x+y) and s = (x−y)/(x+y), for positive x and y and 1 − s ≠ 0, the ratio 2Q_L/(1−s) equals the coupling quality factor 1/y. -/
theorem coupling_q_from_loaded_q_and_resonant_amplitude (x y : ℝ) (hx : 0 < x) (hy : 0 < y) (hne : 1 - (x - y) / (x + y) ≠ 0) :
    2 * (1 / (x + y)) / (1 - (x - y) / (x + y)) = 1 / y := by
  grind

/-- At fixed s, the derivative of the loss parameter x = arsinh(sin ep) + arsinh(s·sin ep) with respect to ep equals 1 + s at ep = 0. -/
theorem loss_parameter_slope_at_zero_linewidth (s : ℝ) :
    deriv (fun ep ↦ arsinh (sin ep) + arsinh (s * sin ep)) 0 = 1 + s := by
  have hder : HasDerivAt (fun ep ↦ arsinh (sin ep) + arsinh (s * sin ep)) _ 0 :=
    (hasDerivAt_id' _).sin.arsinh.fun_add ((hasDerivAt_id' _).sin.const_mul s).arsinh
  rw [hder.deriv]
  norm_num

/-- The polynomial 2 + s + s³, which appears in the cubic term −(2 + s + s³)·ep³/6 of the loss parameter x, factors as (1 + s)(2 − s + s²). -/
theorem cubic_loss_term_polynomial_has_factor_one_plus_s (s : ℝ) :
    2 + s + s ^ 3 = (1 + s) * (2 - s + s ^ 2) := by
  ring

/-- The polynomial 2 − s + s² appears in the leading relative correction (2 − s + s²)·ep²/6 to Q_i = 2Q_L/(1+s). Subtracting this polynomial from 4 gives (2 − s)(1 + s). -/
theorem four_minus_q_correction_polynomial_factors (s : ℝ) :
    4 - (2 - s + s ^ 2) = (2 - s) * (1 + s) := by
  ring

end IntrinsicQualityFactorOfARing
